import Mathlib

/-!
# Travelling wave and differential efficiency of a diode laser

An edge-emitting diode laser guides one mode along z, with gain uniform along the guide. The forward wave has group velocity v and, at time t, a power measured relative to its value at z = 0, t = 0. G is the modal gain minus the internal loss, per unit length, and is held constant. The wave's spatial growth constant a equals the mirror loss in the laser.

For the output, L is the waveguide length, r1 and r2 are the facet power reflectivities, ai is the internal loss per unit length, and eta is the injection efficiency, the fraction of the current that supplies electron-hole pairs to the active region. The mirror loss is log(1/(r1·r2))/(2·L), with the natural logarithm. Above threshold the gain is clamped, and the external differential efficiency, counting photons from both facets, is eta times the mirror loss divided by the sum of internal and mirror loss.
-/

open Real

namespace TravellingWaveAndDifferentialEfficiencyOf

/-- The forward power exp(v·(G − a)·t)·exp(a·z) satisfies the power conservation equation: its time derivative divided by v, plus its derivative along z, equals G times the power. -/
theorem forward_wave_satisfies_power_equation (a z t v G : ℝ) (ha : 0 < a) (hz : 0 < z) (ht : 0 < t) (hv : 0 < v) (hG : 0 < G) :
    deriv (fun t ↦ exp (v * (G - a) * t) * exp (a * z)) t / v + deriv (fun z ↦ exp (v * (G - a) * t) * exp (a * z)) z = G * exp (v * (G - a) * t) * exp (a * z) := by
  have hder1 : HasDerivAt (fun t ↦ exp (v * (G - a) * t) * exp (a * z)) _ t :=
    ((hasDerivAt_id' _).const_mul (v * (G - a))).exp.mul_const (exp (a * z))
  have hder2 : HasDerivAt (fun z ↦ exp (v * (G - a) * t) * exp (a * z)) _ z :=
    ((hasDerivAt_id' _).const_mul a).exp.const_mul (exp (v * (G - a) * t))
  rw [hder1.deriv, hder2.deriv]
  field_simp
  ring

/-- The reciprocal of the external differential efficiency equals 1/eta times the sum of 1 and 2·ai·L/log(1/(r1·r2)). -/
theorem inverse_differential_efficiency_eq (L r1 r2 eta ai : ℝ) (hL : 0 < L) (hr1 : 0 < r1) (hr2 : 0 < r2) (heta : 0 < eta)
    (hai : 0 < ai)
    (hne : eta * (log (1 / (r1 * r2)) / (2 * L)) / (ai + log (1 / (r1 * r2)) / (2 * L)) ≠ 0)
    (hne1 : ai + log (1 / (r1 * r2)) / (2 * L) ≠ 0) (hne2 : log (1 / (r1 * r2)) ≠ 0) :
    1 / (eta * (log (1 / (r1 * r2)) / (2 * L)) / (ai + log (1 / (r1 * r2)) / (2 * L))) = 1 / eta * (1 + 2 * ai * L / log (1 / (r1 * r2))) := by
  field_simp
  ring

end TravellingWaveAndDifferentialEfficiencyOf
